import Mathlib

/-!
# Bias current, transconductance and input conductance of a saturated p-channel transistor

A long p-channel transistor in saturation is described in the gradual-channel approximation, with drift at constant hole mobility μ and constant threshold. The channel has width W and length ell; x is the distance from the source. With Cox the gate capacitance per area, kk = μ·W·Cox. For local overdrive U, the source-to-drain current is −(kk/2)·∂(U²)/∂x. In the steady state U² = vv²·(1 − x/ell), where vv is the overdrive at the source.

For a small gate signal of angular frequency w, the intrinsic input conductance to second order in w is taken as given: (4/45)·gg·w²·τ². Here gg is the transconductance, τ = ell²/(μ·vv) the channel time, and cc = (2/3)·gg·τ the gate-source capacitance, so τ = 3·cc/(2·gg). All variables in the theorems are positive.
-/

open Real

namespace BiasCurrentTransconductanceAndInputConductance

/-- For the steady profile U² = vv²·(1 − x/ell), the drift current −(kk/2)·d(U²)/dx equals kk·vv²/(2·ell), independent of x. -/
theorem bias_current_from_overdrive_profile (x ell vv kk : ℝ) (hx : 0 < x) (hell : 0 < ell) (hvv : 0 < vv) (hkk : 0 < kk) :
    (-kk) / 2 * deriv (fun x ↦ vv ^ 2 * (1 - x / ell)) x = kk * vv ^ 2 / (2 * ell) := by
  have hder : HasDerivAt (fun x ↦ vv ^ 2 * (1 - x / ell)) _ x :=
    (((hasDerivAt_id' _).div_const ell).const_sub 1).const_mul (vv ^ 2)
  rw [hder.deriv]
  ring

/-- The transconductance, the derivative of the bias current kk·vv²/(2·ell) with respect to the source overdrive vv, equals kk·vv/ell. -/
theorem transconductance_from_bias_current (ell vv kk : ℝ) (hell : 0 < ell) (hvv : 0 < vv) (hkk : 0 < kk) :
    deriv (fun vv ↦ kk * vv ^ 2 / (2 * ell)) vv = kk * vv / ell := by
  have hder : HasDerivAt (fun vv ↦ kk * vv ^ 2 / (2 * ell)) _ vv :=
    (((hasDerivAt_id' _).fun_pow 2).const_mul kk).div_const (2 * ell)
  rw [hder.deriv]
  ring

/-- With the channel time τ = 3·cc/(2·gg) inserted, the second-order input conductance (4/45)·gg·w²·τ² equals w²·cc²/(5·gg). -/
theorem input_conductance_in_terms_of_gate_capacitance (w gg cc : ℝ) (hw : 0 < w) (hgg : 0 < gg) (hcc : 0 < cc) :
    4 / 45 * gg * w ^ 2 * (3 * cc / (2 * gg)) ^ 2 = w ^ 2 * cc ^ 2 / (5 * gg) := by
  field_simp
  ring

end BiasCurrentTransconductanceAndInputConductance
